import Mathlib

/-!
# Equilibrium point defects in a stressed crystal: two derivatives

Dilute, uncharged, non-interacting point defects are in equilibrium with a flat free surface of a linearly elastic crystal at uniform temperature and stress. In the first theorem, nn is the number of defects (treated as continuous), Ns the number of lattice sites, gg the formation free energy per defect, and tt the thermal energy kT. The defects add the free energy nn·(gg + tt·(ln(nn/Ns) − 1)).

The second theorem concerns tetragonal defects with their axis along one of the three cube edges, in a (001) film of a cubic crystal under equal in-plane tension s. The formation free energy is kept to first order in stress. Here xx = sΔ/(3kT), where Δ is the principal value of the relaxation volume tensor along the axis minus that across it. The equilibrium fraction of defects with their axis along the film normal is taken as fx = 1/(1 + 2·exp(3·xx)).
-/

open Real

namespace EquilibriumPointDefectsInAStressed

/-- For positive tt, nn, Ns and gg, the derivative of the free energy added by the defects with respect to their number nn is gg + tt·ln(nn/Ns). -/
theorem defect_free_energy_deriv_wrt_defect_number (tt nn Ns gg : ℝ) (htt : 0 < tt) (hnn : 0 < nn) (hNs : 0 < Ns) (hgg : 0 < gg) :
    deriv (fun nn ↦ nn * (gg + tt * (log (nn / Ns) - 1))) nn = gg + tt * log (nn / Ns) := by
  have hder : HasDerivAt (fun nn ↦ nn * (gg + tt * (log (nn / Ns) - 1))) _ nn :=
    (hasDerivAt_id' _).fun_mul ((((((hasDerivAt_id' _).div_const Ns).log (by positivity)).sub_const 1).const_mul tt).const_add gg)
  rw [hder.deriv]
  field_simp
  ring

/-- The fraction fx = 1/(1 + 2·exp(3·xx)) of defects with their axis along the film normal has the derivative −3·fx·(1 − fx) with respect to xx. -/
theorem normal_axis_fraction_deriv_wrt_scaled_stress (xx fx : ℝ) (efx : fx = 1 / (1 + 2 * exp (3 * xx))) :
    deriv (fun xx ↦ 1 / (1 + 2 * exp (3 * xx))) xx = (-3) * fx * (1 - fx) := by
  subst efx
  have hder : HasDerivAt (fun xx ↦ 1 / (1 + 2 * exp (3 * xx))) _ xx :=
    (hasDerivAt_const _ 1).fun_div ((((hasDerivAt_id' _).const_mul 3).exp.const_mul 2).const_add 1) (by positivity)
  rw [hder.deriv]
  field_simp
  ring

end EquilibriumPointDefectsInAStressed
